import Mathlib

/-!
# Zero-range model of H₂⁻: derivatives in the bound-state conditions

The ion H₂⁻ is modelled as a nonrelativistic electron, with spin ignored, in the field of two identical fixed zero-range centres. Each centre stands for a hydrogen atom and has scattering length a. In the theorems, d > 0 is the distance between the centres and q > 0 is the decay constant of a bound state, whose binding energy is ħ²q²/(2mₑ).

A bound state has the form c₁·exp(−q·r₁)/r₁ + c₂·exp(−q·r₂)/r₂, where r₁ and r₂ are the distances from the centres. Imposing the Bethe–Peierls boundary condition at each centre gives q − exp(−q·d)/d = 1/a for the even state (c₂ = c₁) and q + exp(−q·d)/d = 1/a for the odd state (c₂ = −c₁). These conditions are taken as given. The theorems compute the derivatives of their left sides with respect to q at fixed d.
-/

open Real

namespace ZeroRangeModelOfHDerivatives

/-- For positive decay constant q and separation d, the left side q − exp(−q·d)/d of the even bound-state condition has derivative 1 + exp(−q·d) with respect to q. -/
theorem even_state_condition_deriv (q d : ℝ) (hq : 0 < q) (hd : 0 < d) :
    deriv (fun q ↦ q - exp ((-q) * d) / d) q = 1 + exp ((-q) * d) := by
  have hder : HasDerivAt (fun q ↦ q - exp ((-q) * d) / d) _ q :=
    (hasDerivAt_id' _).fun_sub (((hasDerivAt_id' _).fun_neg.mul_const d).exp.div_const d)
  rw [hder.deriv]
  field_simp
  ring

/-- For positive decay constant q and separation d, the left side q + exp(−q·d)/d of the odd bound-state condition has derivative 1 − exp(−q·d) with respect to q. -/
theorem odd_state_condition_deriv (q d : ℝ) (hq : 0 < q) (hd : 0 < d) :
    deriv (fun q ↦ q + exp ((-q) * d) / d) q = 1 - exp ((-q) * d) := by
  have hder : HasDerivAt (fun q ↦ q + exp ((-q) * d) / d) _ q :=
    (hasDerivAt_id' _).fun_add (((hasDerivAt_id' _).fun_neg.mul_const d).exp.div_const d)
  rw [hder.deriv]
  field_simp
  ring

end ZeroRangeModelOfHDerivatives
